import Mathlib

/-!
# Apparent fluence exponent of hot-electron desorption

A femtosecond pulse heats the electrons of a metal, and these heat an adsorbed molecule, which desorbs over a barrier. Fl is the absorbed fluence, the pulse energy absorbed per unit area. With an electronic heat capacity γT per unit volume and the energy spread evenly over a depth δ, the peak electron temperature is √(Ti² + q·Fl), where Ti is the initial temperature and q = 2/(γδ). With Ti neglected, it is a·√Fl, where a = √q. The peak adsorbate temperature is taken as b times the peak electron temperature, with b constant. The desorption rate per adsorbed molecule follows an Arrhenius law with constant prefactor nu and th = E/kB, the desorption barrier E divided by Boltzmann's constant. The apparent fluence exponent is the derivative of the logarithm of the peak rate with respect to ln Fl.
-/

open Real

namespace ApparentFluenceExponentOfHotElectron

/-- The logarithmic slope of the peak electron temperature against absorbed fluence is one half times 1 − Ti²/Tp², where Tp = √(Ti² + q·Fl) is the peak electron temperature. -/
theorem electron_temperature_log_slope_with_initial_temperature (Fl q Ti : ℝ) (hFl : 0 < Fl) (hq : 0 < q) (hTi : 0 < Ti) :
    Fl * deriv (fun Fl ↦ log (√(Ti ^ 2 + q * Fl))) Fl = (1 - Ti ^ 2 / (Ti ^ 2 + q * Fl)) / 2 := by
  have hder : HasDerivAt (fun Fl ↦ log (√(Ti ^ 2 + q * Fl))) _ Fl :=
    ((((hasDerivAt_id' _).const_mul q).const_add (Ti ^ 2)).sqrt (by positivity)).log (by positivity)
  rw [hder.deriv]
  field_simp
  rw [Real.sq_sqrt (by positivity)]
  ring

/-- For a peak adsorbate temperature Tm = a·b·√Fl, the apparent fluence exponent of the Arrhenius peak desorption rate is th/(2·Tm), which is E/(2·kB·Tm). -/
theorem apparent_fluence_exponent_of_peak_rate (Fl a b nu th : ℝ) (hFl : 0 < Fl) (ha : 0 < a) (hb : 0 < b) (hnu : 0 < nu) (hth : 0 < th) :
    Fl * deriv (fun Fl ↦ log (nu * exp ((-th) / (a * b * √Fl)))) Fl = th / (2 * a * b * √Fl) := by
  have hder : HasDerivAt (fun Fl ↦ log (nu * exp ((-th) / (a * b * √Fl)))) _ Fl :=
    (((hasDerivAt_const _ (-th)).fun_div (((hasDerivAt_id' _).sqrt (by positivity)).const_mul (a * b)) (by positivity)).exp.const_mul nu).log (by positivity)
  rw [hder.deriv]
  field_simp
  rw [Real.sq_sqrt (by positivity)]
  ring

/-- The derivative of the apparent exponent n = th/(2·a·b·√Fl) with respect to ln Fl is −n/2. -/
theorem apparent_exponent_derivative_in_log_fluence (Fl a b th : ℝ) (hFl : 0 < Fl) (ha : 0 < a) (hb : 0 < b) (hth : 0 < th) :
    Fl * deriv (fun Fl ↦ th / (2 * a * b * √Fl)) Fl = (-th) / (4 * a * b * √Fl) := by
  have hder : HasDerivAt (fun Fl ↦ th / (2 * a * b * √Fl)) _ Fl :=
    (hasDerivAt_const _ th).fun_div (((hasDerivAt_id' _).sqrt (by positivity)).const_mul (2 * a * b)) (by positivity)
  rw [hder.deriv]
  field_simp
  rw [Real.sq_sqrt (by positivity)]
  ring

end ApparentFluenceExponentOfHotElectron
